import Mathlib

/-!
# Coexisting solid and liquid in a laser-heated film

A laser of incident intensity J heats a thin film on an oxide layer. Solid regions have reflectance r1 and liquid regions the higher reflectance r2; light that is not reflected is absorbed. The film is taken to be at its melting temperature, where both phases lose the same flux Q through the oxide. fs is the steady fraction of the film area that is liquid, gt the liquid fraction at time t, g0 its value at t = 0, and C the latent heat per unit film area.

For the small temperature differences along the film, the regions are parallel stripes of period pp with edges at the melting temperature, and the loss is kept at Q. a is the width of a solid stripe, S its absorbed flux minus Q, and K the thermal conductivity of the stripe considered times the film thickness.
-/

open Real

namespace CoexistingSolidAndLiquidInA

/-- At the intensity Q/(1 − r1), where a wholly solid film absorbs exactly Q, the formula for the steady liquid fraction gives 0. -/
theorem liquid_fraction_zero_at_lower_limit (r1 r2 Q : ℝ) (hr1 : 0 < r1) (hr2 : 0 < r2) (hQ : 0 < Q)
    (hne : (r2 - r1) * (Q / (1 - r1)) ≠ 0) (hne1 : 1 - r1 ≠ 0) :
    ((1 - r1) * (Q / (1 - r1)) - Q) / ((r2 - r1) * (Q / (1 - r1))) = 0 := by
  field_simp
  ring

/-- At the intensity Q/(1 − r2), where a wholly liquid film absorbs exactly Q, the formula for the steady liquid fraction gives 1. -/
theorem liquid_fraction_one_at_upper_limit (r1 r2 Q : ℝ) (hr1 : 0 < r1) (hr2 : 0 < r2) (hQ : 0 < Q)
    (hne : (r2 - r1) * (Q / (1 - r2)) ≠ 0) (hne1 : 1 - r2 ≠ 0) :
    ((1 - r1) * (Q / (1 - r2)) - Q) / ((r2 - r1) * (Q / (1 - r2))) = 1 := by
  grind

/-- The steady liquid fraction is linear in 1/J. It equals (1/I₁ − 1/J)/(1/I₁ − 1/I₂), with the limiting intensities I₁ = Q/(1 − r1) and I₂ = Q/(1 − r2). -/
theorem liquid_fraction_linear_in_inverse_intensity (r1 r2 J Q fs : ℝ) (hr1 : 0 < r1) (hr2 : 0 < r2) (hJ : 0 < J) (hQ : 0 < Q)
    (hne : (r2 - r1) * J ≠ 0) (hne1 : (1 - r1) / Q - (1 - r2) / Q ≠ 0)
    (efs : fs = ((1 - r1) * J - Q) / ((r2 - r1) * J)) :
    ((1 - r1) / Q - 1 / J) / ((1 - r1) / Q - (1 - r2) / Q) = fs := by
  subst efs
  field_simp
  ring

/-- The derivative of the steady liquid fraction with respect to the intensity J is Q/((r2 − r1)J²). -/
theorem deriv_liquid_fraction_wrt_intensity (r1 r2 J Q : ℝ) (hr1 : 0 < r1) (hr2 : 0 < r2) (hJ : 0 < J) (hQ : 0 < Q)
    (hne : (r2 - r1) * J ≠ 0) (hne1 : (r2 - r1) * J ^ 2 ≠ 0) :
    deriv (fun J ↦ ((1 - r1) * J - Q) / ((r2 - r1) * J)) J = Q / ((r2 - r1) * J ^ 2) := by
  have hder : HasDerivAt (fun J ↦ ((1 - r1) * J - Q) / ((r2 - r1) * J)) _ J :=
    (((hasDerivAt_id' _).const_mul (1 - r1)).sub_const Q).fun_div ((hasDerivAt_id' _).const_mul (r2 - r1)) hne
  rw [hder.deriv]
  field_simp
  ring

/-- A liquid fraction whose deviation from the steady value varies as exp(−(r2 − r1)Jt/C) satisfies the energy balance of the film: the rate of latent heat uptake equals the mean absorbed flux minus the loss Q. -/
theorem exponential_deviation_satisfies_energy_balance (r1 r2 J Q t C g0 fs gt : ℝ) (hr1 : 0 < r1) (hr2 : 0 < r2) (hJ : 0 < J) (hQ : 0 < Q)
    (ht : 0 < t) (hC : 0 < C) (hg0 : 0 < g0) (hne : (r2 - r1) * J ≠ 0)
    (efs : fs = ((1 - r1) * J - Q) / ((r2 - r1) * J))
    (egt : gt = fs + (g0 - fs) * exp ((-(r2 - r1)) * J * t / C)) :
    C * deriv (fun t ↦ ((1 - r1) * J - Q) / ((r2 - r1) * J) + (g0 - ((1 - r1) * J - Q) / ((r2 - r1) * J)) * exp ((-(r2 - r1)) * J * t / C)) t = (1 - r1) * J - Q - (r2 - r1) * J * gt := by
  subst egt efs
  have hder : HasDerivAt (fun t ↦ ((1 - r1) * J - Q) / ((r2 - r1) * J) + (g0 - ((1 - r1) * J - Q) / ((r2 - r1) * J)) * exp ((-(r2 - r1)) * J * t / C)) _ t :=
    ((((hasDerivAt_id' _).const_mul ((-(r2 - r1)) * J)).div_const C).exp.const_mul (g0 - ((1 - r1) * J - Q) / ((r2 - r1) * J))).const_add (((1 - r1) * J - Q) / ((r2 - r1) * J))
  rw [hder.deriv]
  grind

/-- At the steady liquid fraction, the surplus of absorbed over lost flux in the solid, weighted by the solid's area fraction, equals the deficit in the liquid, weighted by the liquid's area fraction. -/
theorem solid_surplus_balances_liquid_deficit (r1 r2 J Q fs : ℝ) (hr1 : 0 < r1) (hr2 : 0 < r2) (hJ : 0 < J) (hQ : 0 < Q)
    (hne : (r2 - r1) * J ≠ 0) (efs : fs = ((1 - r1) * J - Q) / ((r2 - r1) * J)) :
    (1 - fs) * ((1 - r1) * J - Q) = fs * (Q - (1 - r2) * J) := by
  subst efs
  grind

/-- At the centre x = a/2 of a solid stripe, the parabolic temperature excess Sx(a − x)/(2K) equals Sa²/(8K). -/
theorem temperature_excess_at_solid_stripe_centre (a S K : ℝ) (ha : 0 < a) (hS : 0 < S) (hK : 0 < K) :
    S * (a / 2) * (a - a / 2) / (2 * K) = S * a ^ 2 / (8 * K) := by
  ring

/-- For a solid stripe of width (1 − fs)pp, the temperature excess at the centre over the melting temperature equals fs(1 − fs)²(r2 − r1)J pp²/(8K). -/
theorem solid_centre_excess_from_liquid_fraction (r1 r2 J Q pp K fs : ℝ) (hr1 : 0 < r1) (hr2 : 0 < r2) (hJ : 0 < J) (hQ : 0 < Q)
    (hpp : 0 < pp) (hK : 0 < K) (hne : (r2 - r1) * J ≠ 0)
    (efs : fs = ((1 - r1) * J - Q) / ((r2 - r1) * J)) :
    ((1 - r1) * J - Q) * ((1 - fs) * pp) ^ 2 / (8 * K) = fs * (1 - fs) ^ 2 * (r2 - r1) * J * pp ^ 2 / (8 * K) := by
  subst efs
  grind

/-- For a liquid stripe of width fs·pp, the amount by which the centre lies below the melting temperature equals fs²(1 − fs)(r2 − r1)J pp²/(8K). -/
theorem liquid_centre_undercooling_from_liquid_fraction (r1 r2 J Q pp K fs : ℝ) (hr1 : 0 < r1) (hr2 : 0 < r2) (hJ : 0 < J) (hQ : 0 < Q)
    (hpp : 0 < pp) (hK : 0 < K) (hne : (r2 - r1) * J ≠ 0)
    (efs : fs = ((1 - r1) * J - Q) / ((r2 - r1) * J)) :
    (Q - (1 - r2) * J) * (fs * pp) ^ 2 / (8 * K) = fs ^ 2 * (1 - fs) * (r2 - r1) * J * pp ^ 2 / (8 * K) := by
  subst efs
  grind

end CoexistingSolidAndLiquidInA
